import Mathlib

/-!
# Formation free energy of a metal monolayer on a foreign electrode

A metal is deposited from its ions as a monolayer on a foreign substrate, at fixed temperature, pressure and solution composition. The bare and the covered surface cell contain the same number of substrate atoms, and the double layer contributes equally to both, so its term cancels.

gcov and gbare are the free energies of the neutral covered and bare cells, and nad is the number of adatoms in the covered cell. mbulk is the free energy per atom of the bulk metal, and mion is the chemical potential of the ion in solution. nz is the charge number of the ion and ech the elementary charge. upot is the electrode potential and ueq the equilibrium potential of the bulk metal, both against the same reference electrode. The chemical potential of an electron in the electrode is mref − ech·upot, so mref is its value at upot = 0.
-/

open Real

namespace FormationFreeEnergyOfAMetal

/-- With the ion's chemical potential set by equilibrium with the bulk metal at ueq, the grand free energy change on forming the layer is nad times a sum of two terms. These are the free energy per atom for moving the metal from its bulk to the surface, and nz·ech·(upot − ueq). -/
theorem layer_formation_free_energy_relative_to_bulk_metal (gcov gbare mbulk mref ech ueq upot nad nz : ℝ) (hgcov : 0 < gcov) (hgbare : 0 < gbare)
    (hmbulk : 0 < mbulk) (hmref : 0 < mref) (hech : 0 < ech) (hueq : 0 < ueq)
    (hupot : 0 < upot) (hnad : 0 < nad) (hnz : 0 < nz) :
    gcov - gbare - nad * (mbulk - nz * (mref - ech * ueq) + nz * (mref - ech * upot)) = nad * ((gcov - gbare) / nad - mbulk + nz * ech * (upot - ueq)) := by
  field_simp
  ring

/-- At fixed chemical potential of the ion, the derivative of the grand free energy change on forming the layer with respect to the electrode potential is nz·ech·nad, the elementary charge times the number of electrons taken up in forming the layer. -/
theorem deriv_layer_formation_free_energy_wrt_potential (gcov gbare mion mref ech upot nad nz : ℝ) (hgcov : 0 < gcov) (hgbare : 0 < gbare)
    (hmion : 0 < mion) (hmref : 0 < mref) (hech : 0 < ech) (hupot : 0 < upot)
    (hnad : 0 < nad) (hnz : 0 < nz) :
    deriv (fun upot ↦ gcov - gbare - nad * (mion + nz * (mref - ech * upot))) upot = nz * ech * nad := by
  have hder : HasDerivAt (fun upot ↦ gcov - gbare - nad * (mion + nz * (mref - ech * upot))) _ upot :=
    ((((((hasDerivAt_id' _).const_mul ech).const_sub mref).const_mul nz).const_add mion).const_mul nad).const_sub (gcov - gbare)
  rw [hder.deriv]
  ring

end FormationFreeEnergyOfAMetal
